import Mathlib

/-!
# Gate charge and channel series of a saturated field-effect transistor

A long, uniform n-channel field-effect transistor carries electrons by drift with constant mobility μ. U is the gate overdrive at the source, and w is the local overdrive at the drain end, which is zero in saturation. For the static channel profile, the gate charge divided by the total gate-oxide capacitance is 2(U² + Uw + w²)/(3(U + w)), up to a constant.

For a small signal growing as exp(st) in saturation, p is the static local overdrive times the signal amplitude of the local overdrive. It obeys p″ = lam·p/√y, where y is the distance from the drain divided by the channel length L, and lam = sL²/(μU). The solution with p = 0 and unit slope at the drain begins y + c1·lam·y^(5/2) + c2·lam²·y⁴ + c3·lam³·y^(11/2).
-/

open Real

namespace GateChargeAndChannelSeriesOf

/-- At fixed positive source overdrive, the derivative of the scaled gate charge with respect to the drain-end overdrive is zero at the edge of saturation. -/
theorem gate_charge_stationary_in_drain_overdrive_at_saturation (U : ℝ) (hU : 0 < U) (hne : 3 * (U + 0) ≠ 0) :
    deriv (fun w ↦ 2 * (U ^ 2 + U * w + w ^ 2) / (3 * (U + w))) 0 = 0 := by
  have hder : HasDerivAt (fun w ↦ 2 * (U ^ 2 + U * w + w ^ 2) / (3 * (U + w))) _ 0 :=
    (((((hasDerivAt_id' _).const_mul U).const_add (U ^ 2)).fun_add ((hasDerivAt_id' _).fun_pow 2)).const_mul 2).fun_div (((hasDerivAt_id' _).const_add U).const_mul 3) (by positivity)
  rw [hder.deriv]
  ring

/-- If c1, c2 and c3 follow from the recursion of the channel series, starting from coefficient 1, the three correction terms at the source end, divided by lam, add to 4/15 + lam/45 + 4 lam²/4455. -/
theorem channel_series_corrections_at_source (lam c1 c2 c3 : ℝ) (hlam : 0 < lam) (ec1 : c1 = 1 / (3 / 2 * (1 + 3 / 2)))
    (ec2 : c2 = c1 / (3 * (1 + 3))) (ec3 : c3 = c2 / (9 / 2 * (1 + 9 / 2))) :
    c1 + c2 * lam + c3 * lam ^ 2 = 4 / 15 + lam / 45 + 4 * lam ^ 2 / 4455 := by
  subst ec3 ec2 ec1
  ring

end GateChargeAndChannelSeriesOf
